import Mathlib

/-!
# Gibbs energy and decomposition pressure of a binary nitride

A solid metal M and N₂ gas form a solid nitride MNₓ, taking up x/2 moles of N₂ per mole of M. The gas is ideal, and the solids are pure, with chemical potentials independent of pressure.

At fixed temperature and total pressure, m1, m2 and m3 are the constant chemical potentials of M, MNₓ and N₂. The solids touch a large gas reservoir; n0 and nr are the initial moles of M and N₂, and xi is the moles of MNₓ formed.

For a nitride written M_aN_b, x = b/a, and g is the standard Gibbs energy of formation per mole of M_aN_b.

The temperature is t and the gas constant rg. The standard enthalpy hh and entropy ss of formation, per mole of MNₓ, are constant. The decomposition pressure is the N₂ pressure at which both solids coexist; the logarithm of its ratio to the standard pressure is 2(hh − t·ss)/(x·rg·t).
-/

open Real

namespace GibbsEnergyAndDecompositionPressureOf

/-- The derivative of the total Gibbs energy of M, MNₓ and N₂ with respect to the moles of nitride formed is the chemical potential of MNₓ minus that of M minus x/2 times that of N₂. -/
theorem deriv_gibbs_energy_wrt_nitride_formed (x m1 m2 m3 n0 nr xi : ℝ) (hx : 0 < x) :
    deriv (fun xi ↦ (n0 - xi) * m1 + xi * m2 + (nr - x * xi / 2) * m3) xi = m2 - m1 - x * m3 / 2 := by
  have hder : HasDerivAt (fun xi ↦ (n0 - xi) * m1 + xi * m2 + (nr - x * xi / 2) * m3) _ xi :=
    ((((hasDerivAt_id' _).const_sub n0).mul_const m1).fun_add ((hasDerivAt_id' _).mul_const m2)).fun_add (((((hasDerivAt_id' _).const_mul x).div_const 2).const_sub nr).mul_const m3)
  rw [hder.deriv]
  ring

/-- The Gibbs energy of formation per mole of N₂ consumed is 2g/b, whether it is computed from the formula unit MNₓ with x = b/a or from M_aN_b. -/
theorem formation_gibbs_energy_per_mole_nitrogen (a b g : ℝ) (ha : 0 < a) (hb : 0 < b) :
    2 * (g / a) / (b / a) = 2 * g / b := by
  field_simp

/-- For constant enthalpy and entropy of formation, the derivative with respect to temperature of the logarithm of the decomposition pressure over the standard pressure is −2hh/(x·rg·t²). -/
theorem deriv_log_decomposition_pressure_wrt_temperature (x t rg hh ss : ℝ) (hx : 0 < x) (ht : 0 < t) (hrg : 0 < rg) :
    deriv (fun t ↦ 2 * (hh - t * ss) / (x * rg * t)) t = (-2) * hh / (x * rg * t ^ 2) := by
  have hder : HasDerivAt (fun t ↦ 2 * (hh - t * ss) / (x * rg * t)) _ t :=
    ((((hasDerivAt_id' _).mul_const ss).const_sub hh).const_mul 2).fun_div ((hasDerivAt_id' _).const_mul (x * rg)) (by positivity)
  rw [hder.deriv]
  field_simp
  ring

end GibbsEnergyAndDecompositionPressureOf
